import Mathlib

/-!
# Junction leakage, retention and dielectric leakage limit of a DRAM cell

A DRAM cell stores a 1 as charge on a capacitor, whose node contacts a p-type body through a reverse-biased n⁺ junction. Junction leakage is diffusion-limited. In the long neutral body, at distance x from the depletion edge, the electron density is n0 − n0·(1 − exp(−w))·exp(−x/L), with equilibrium density n0, diffusion length L and w the reverse bias times q/(kT).

The retention time varies with the absolute temperature T as exp(Eg/(k1·T)), where Eg is the constant band gap and k1 Boltzmann's constant.

For the dielectric limit, the capacitor dielectric is the only leakage path. A1 is the electrode area, g1 the storage capacitance per area, b1 the bitline capacitance, u1 the supply voltage, s1 the smallest readable bitline signal and tt the refresh interval. The bitline is precharged to u1/2.
-/

open Real

namespace JunctionLeakageRetentionAndDielectricLeakage

/-- At the depletion edge, the electron density profile takes the value n0·exp(−w). -/
theorem electron_density_at_depletion_edge (L n0 w : ℝ) (hL : 0 < L) (hn0 : 0 < n0) (hw : 0 < w) :
    n0 - n0 * (1 - exp (-w)) * exp ((-0) / L) = n0 * exp (-w) := by
  simp
  ring

/-- The slope of the electron density profile at the depletion edge is n0·(1 − exp(−w))/L. -/
theorem electron_density_slope_at_depletion_edge (L n0 w : ℝ) (hL : 0 < L) (hn0 : 0 < n0) (hw : 0 < w) :
    deriv (fun x ↦ n0 - n0 * (1 - exp (-w)) * exp ((-x) / L)) 0 = n0 * (1 - exp (-w)) / L := by
  have hder : HasDerivAt (fun x ↦ n0 - n0 * (1 - exp (-w)) * exp ((-x) / L)) _ 0 :=
    (((hasDerivAt_id' _).fun_neg.div_const L).exp.const_mul (n0 * (1 - exp (-w)))).const_sub n0
  rw [hder.deriv]
  simp
  ring

/-- The base-2 logarithm of the retention time's temperature factor exp(Eg/(k1·T)) has the derivative −1/(k1·T²·ln 2/Eg) with respect to T. -/
theorem deriv_log_two_retention_factor (k1 T Eg : ℝ) (hk1 : 0 < k1) (hT : 0 < T) (hEg : 0 < Eg) (hne : log 2 ≠ 0)
    (hne1 : k1 * T ^ 2 * log 2 / Eg ≠ 0) :
    deriv (fun T ↦ log (exp (Eg / (k1 * T))) / log 2) T = (-1) / (k1 * T ^ 2 * log 2 / Eg) := by
  have hder : HasDerivAt (fun T ↦ log (exp (Eg / (k1 * T))) / log 2) _ T :=
    (((hasDerivAt_const _ Eg).fun_div ((hasDerivAt_id' _).const_mul k1) (by positivity)).exp.log (by positivity)).div_const (log 2)
  rw [hder.deriv]
  field_simp
  ring

/-- The critical charge divided by electrode area and refresh interval, which is the largest allowed average leakage current density, equals a term independent of the area minus b1·s1/(A1·tt). -/
theorem dielectric_leakage_limit_eq_area_form (b1 u1 s1 g1 A1 tt : ℝ) (hb1 : 0 < b1) (hu1 : 0 < u1) (hs1 : 0 < s1) (hg1 : 0 < g1)
    (hA1 : 0 < A1) (htt : 0 < tt) :
    (g1 * A1 * u1 / 2 - (g1 * A1 + b1) * s1) / (A1 * tt) = g1 * (u1 / 2 - s1) / tt - b1 * s1 / (A1 * tt) := by
  field_simp
  ring

end JunctionLeakageRetentionAndDielectricLeakage
